import Mathlib

/-!
# Critical radius and barrier for opening a void in a thin oxide film on silicon

A cylindrical hole of radius r opens through an SiO₂ film of thickness th on silicon by SiO₂ + Si → 2 SiO(gas), at fixed temperature, pressure and chemical potentials. The silicon consumed comes evenly from the hole floor. Surface free energies per area are constant; edge and strain energies are neglected.

G is the reversible work of making the hole from the closed film, n the number of SiO₂ units per oxide volume, and u = μ(SiO₂) + μ(Si) − 2μ(SiO). The free energies per area are gox (oxide top), gint (oxide–silicon interface), gsi (bare silicon floor) and gs (side wall including the silicon recess, per area of oxide wall).

The net gain per opened area, before the side-wall cost, is den = th·n·u + gox + gint − gsi. For den > 0, rs = th·gs/den is the critical radius and G there the barrier. Further, a = n·u and b = gsi − gox − gint.
-/

open Real

namespace CriticalRadiusAndBarrierForOpening

/-- The derivative of the work of making the hole with respect to its radius r is 2π·(th·gs − r·den). -/
theorem deriv_void_work_wrt_radius (r th n u gox gint gsi gs den : ℝ) (hr : 0 < r) (hth : 0 < th) (hn : 0 < n) (hu : 0 < u)
    (hgox : 0 < gox) (hgint : 0 < gint) (hgsi : 0 < gsi) (hgs : 0 < gs)
    (eden : den = th * n * u + gox + gint - gsi) :
    deriv (fun r ↦ 2 * π * r * th * gs + π * r ^ 2 * (gsi - gox - gint) - π * r ^ 2 * th * n * u) r = 2 * π * (th * gs - r * den) := by
  subst eden
  have hder : HasDerivAt (fun r ↦ 2 * π * r * th * gs + π * r ^ 2 * (gsi - gox - gint) - π * r ^ 2 * th * n * u) _ r :=
    (((((hasDerivAt_id' _).const_mul (2 * π)).mul_const th).mul_const gs).fun_add ((((hasDerivAt_id' _).fun_pow 2).const_mul π).mul_const (gsi - gox - gint))).fun_sub ((((((hasDerivAt_id' _).fun_pow 2).const_mul π).mul_const th).mul_const n).mul_const u)
  rw [hder.deriv]
  ring

/-- The work of making a hole of radius r is G = π·den·r·(2·rs − r). -/
theorem void_work_factored_by_critical_radius (r th n u gox gint gsi gs G den rs : ℝ) (hr : 0 < r) (hth : 0 < th) (hn : 0 < n)
    (hu : 0 < u) (hgox : 0 < gox) (hgint : 0 < gint) (hgsi : 0 < gsi) (hgs : 0 < gs)
    (hne : den ≠ 0)
    (eG : G = 2 * π * r * th * gs + π * r ^ 2 * (gsi - gox - gint) - π * r ^ 2 * th * n * u)
    (eden : den = th * n * u + gox + gint - gsi) (ers : rs = th * gs / den) :
    G = π * den * r * (2 * rs - r) := by
  subst ers eden eG
  field_simp
  ring

/-- The work of making a hole of radius r equals π·den·rs² minus π·den·(r − rs)². -/
theorem void_work_as_completed_square (r th n u gox gint gsi gs G den rs : ℝ) (hr : 0 < r) (hth : 0 < th) (hn : 0 < n)
    (hu : 0 < u) (hgox : 0 < gox) (hgint : 0 < gint) (hgsi : 0 < gsi) (hgs : 0 < gs)
    (hne : den ≠ 0)
    (eG : G = 2 * π * r * th * gs + π * r ^ 2 * (gsi - gox - gint) - π * r ^ 2 * th * n * u)
    (eden : den = th * n * u + gox + gint - gsi) (ers : rs = th * gs / den) :
    G = π * den * rs ^ 2 - π * den * (r - rs) ^ 2 := by
  subst ers eden eG
  field_simp
  ring

/-- At r = rs, the work of making the hole is π·th·gs·rs, half the side-wall cost 2π·rs·th·gs at that radius. -/
theorem void_work_at_critical_radius (th n u gox gint gsi gs den rs : ℝ) (hth : 0 < th) (hn : 0 < n) (hu : 0 < u)
    (hgox : 0 < gox) (hgint : 0 < gint) (hgsi : 0 < gsi) (hgs : 0 < gs) (hne : den ≠ 0)
    (eden : den = th * n * u + gox + gint - gsi) (ers : rs = th * gs / den) :
    2 * π * rs * th * gs + π * rs ^ 2 * (gsi - gox - gint) - π * rs ^ 2 * th * n * u = π * th * gs * rs := by
  subst ers eden
  field_simp
  ring

/-- As the hole widens, the marginal work per SiO₂ unit removed, (dG/dr)/(2π·r·th·n), is −u + gs/(n·r) + (gsi − gox − gint)/(n·th). -/
theorem marginal_void_work_per_formula_unit_removed (r th n u gox gint gsi gs : ℝ) (hr : 0 < r) (hth : 0 < th) (hn : 0 < n) (hu : 0 < u)
    (hgox : 0 < gox) (hgint : 0 < gint) (hgsi : 0 < gsi) (hgs : 0 < gs) :
    deriv (fun r ↦ 2 * π * r * th * gs + π * r ^ 2 * (gsi - gox - gint) - π * r ^ 2 * th * n * u) r / (2 * π * r * th * n) = (-u) + gs / (n * r) + (gsi - gox - gint) / (n * th) := by
  have hder : HasDerivAt (fun r ↦ 2 * π * r * th * gs + π * r ^ 2 * (gsi - gox - gint) - π * r ^ 2 * th * n * u) _ r :=
    (((((hasDerivAt_id' _).const_mul (2 * π)).mul_const th).mul_const gs).fun_add ((((hasDerivAt_id' _).fun_pow 2).const_mul π).mul_const (gsi - gox - gint))).fun_sub ((((((hasDerivAt_id' _).fun_pow 2).const_mul π).mul_const th).mul_const n).mul_const u)
  rw [hder.deriv]
  field_simp
  ring

/-- With u and the surface free energies held fixed, the derivative of the critical radius with respect to the film thickness th is −gs·(gsi − gox − gint)/den². -/
theorem deriv_critical_radius_wrt_thickness (th n u gox gint gsi gs den : ℝ) (hth : 0 < th) (hn : 0 < n) (hu : 0 < u)
    (hgox : 0 < gox) (hgint : 0 < gint) (hgsi : 0 < gsi) (hgs : 0 < gs)
    (hne : th * n * u + gox + gint - gsi ≠ 0) (hne1 : den ^ 2 ≠ 0)
    (eden : den = th * n * u + gox + gint - gsi) :
    deriv (fun th ↦ th * gs / (th * n * u + gox + gint - gsi)) th = (-gs) * (gsi - gox - gint) / den ^ 2 := by
  subst eden
  have hder : HasDerivAt (fun th ↦ th * gs / (th * n * u + gox + gint - gsi)) _ th :=
    ((hasDerivAt_id' _).mul_const gs).fun_div ((((((hasDerivAt_id' _).mul_const n).mul_const u).add_const gox).add_const gint).sub_const gsi) hne
  rw [hder.deriv]
  ring

/-- With gs, a and b held fixed and b > 0, the derivative of the barrier expression π·gs²·th²/(a·th − b) with respect to the film thickness th is π·gs²·th·(a·th − 2·b)/(a·th − b)². -/
theorem deriv_barrier_wrt_thickness (th gs a b : ℝ) (hth : 0 < th) (hgs : 0 < gs) (ha : 0 < a) (hb : 0 < b)
    (hne : a * th - b ≠ 0) (hne1 : (a * th - b) ^ 2 ≠ 0) :
    deriv (fun th ↦ π * gs ^ 2 * th ^ 2 / (a * th - b)) th = π * gs ^ 2 * th * (a * th - 2 * b) / (a * th - b) ^ 2 := by
  have hder : HasDerivAt (fun th ↦ π * gs ^ 2 * th ^ 2 / (a * th - b)) _ th :=
    (((hasDerivAt_id' _).fun_pow 2).const_mul (π * gs ^ 2)).fun_div (((hasDerivAt_id' _).const_mul a).sub_const b) hne
  rw [hder.deriv]
  ring

/-- At th = 2·b/a, twice the thickness at which the net gain a·th − b vanishes, the barrier π·gs²·th²/(a·th − b) equals 4π·gs²·b/a². -/
theorem barrier_at_twice_threshold_thickness (gs a b : ℝ) (hgs : 0 < gs) (ha : 0 < a) (hb : 0 < b) (hne : a * (2 * b / a) - b ≠ 0) :
    π * gs ^ 2 * (2 * b / a) ^ 2 / (a * (2 * b / a) - b) = 4 * π * gs ^ 2 * b / a ^ 2 := by
  field_simp
  ring

end CriticalRadiusAndBarrierForOpening
